import Mathlib

/-!
# Variance injected by an overlay fit when the marks of a field share part of their error

Overlay is measured on a wafer in Fs exposure fields with ms marks each, once per axis, giving n = 2·Fs·ms readings. Each reading has zero-mean noise of variance σ². Readings of the same axis and field have correlation coefficient rs; all others are uncorrelated. A least-squares fit uses ps mutually orthogonal correction terms: qs grid terms, constant within a field, and ps − qs field terms, which sum to zero in every field.

The injected variance V is the expected mean square, per reading, of the noise absorbed by the fit. Taken as given, each grid term contributes (1 + (ms − 1)·rs)·σ²/n to V and each field term (1 − rs)·σ²/n. For uncorrelated noise V equals V₀ = ps·σ²/n. The theorems are algebraic identities between expressions for V, with ps, qs, ms, Fs and rs treated as positive real numbers.
-/

open Real

namespace VarianceInjectedByAnOverlayFit

/-- In units of σ²/n, the contributions of the qs grid terms and the ps − qs field terms add up to the uncorrelated-noise value ps multiplied by the factor 1 + rs·(ms·qs/ps − 1). -/
theorem grid_and_field_contributions_sum (ps qs ms rs : ℝ) (hps : 0 < ps) (hqs : 0 < qs) (hms : 0 < ms) (hrs : 0 < rs) :
    qs * (1 + (ms - 1) * rs) + (ps - qs) * (1 - rs) = ps * (1 + rs * (ms * qs / ps - 1)) := by
  field_simp
  ring

/-- With n = 2·Fs·ms readings, the injected variance in units of σ², (ps/n)·(1 + rs·(ms·qs/ps − 1)), equals (ps·(1 − rs)/ms + qs·rs)/(2·Fs). -/
theorem injected_variance_in_terms_of_fields_and_marks (ps qs ms Fs rs : ℝ) (hps : 0 < ps) (hqs : 0 < qs) (hms : 0 < ms) (hFs : 0 < Fs)
    (hrs : 0 < rs) :
    ps / (2 * Fs * ms) * (1 + rs * (ms * qs / ps - 1)) = (ps * (1 - rs) / ms + qs * rs) / (2 * Fs) := by
  field_simp
  ring

end VarianceInjectedByAnOverlayFit
